import Mathlib

/-!
# Offsetting a platen speed-up by warming the pad: the WLF shift

A polishing pad is a linear viscoelastic solid at uniform temperature, loaded periodically at frequencies proportional to the platen speed. Temperature T acts only by multiplying all relaxation times by a shift factor a_T, which obeys the Williams–Landel–Ferry (WLF) law log₁₀ a_T = −ca·(T − T_r)/(cb + T − T_r). Here T_r is a reference temperature, and ca and cb are the positive WLF constants C₁ and C₂. The complex modulus depends on frequency times a_T, so warming from T₁ to T₂ offsets a speed-up by the factor s = a_T₁/a_T₂.

In the theorems, x1 = T₁ − T_r and x2 = T₂ − T_r, x = T₂ − T₁ is the warming, Ds = cb + T₁ − T_r, and Ls = log₁₀ s. All are taken to be positive.
-/

open Real

namespace OffsettingAPlatenSpeedUpBy

/-- For two temperatures above the reference temperature, the WLF difference log₁₀ a_T₁ − log₁₀ a_T₂ equals ca·cb·(x2 − x1)/((cb + x1)(cb + x2)). -/
theorem wlf_log_shift_factor_difference (x1 x2 ca cb : ℝ) (hx1 : 0 < x1) (hx2 : 0 < x2) (hca : 0 < ca) (hcb : 0 < cb) :
    (-ca) * x1 / (cb + x1) - (-ca) * x2 / (cb + x2) = ca * cb * (x2 - x1) / ((cb + x1) * (cb + x2)) := by
  field_simp
  ring

/-- The warming ΔT = Ls·Ds²/(ca·cb − Ls·Ds) solves ca·cb·ΔT/(Ds·(Ds + ΔT)) = Ls, the condition for offsetting a speed ratio with decimal logarithm Ls, provided the denominators are nonzero. -/
theorem offsetting_warming_gives_log_speed_ratio (ca cb Ds Ls : ℝ) (hca : 0 < ca) (hcb : 0 < cb) (hDs : 0 < Ds) (hLs : 0 < Ls)
    (hne : Ds * (Ds + Ls * Ds ^ 2 / (ca * cb - Ls * Ds)) ≠ 0) (hne1 : ca * cb - Ls * Ds ≠ 0) :
    ca * cb * (Ls * Ds ^ 2 / (ca * cb - Ls * Ds)) / (Ds * (Ds + Ls * Ds ^ 2 / (ca * cb - Ls * Ds))) = Ls := by
  field_simp
  ring

/-- The decimal logarithm of the speed ratio offset by a warming x > 0, namely ca·cb·x/(Ds·(Ds + x)), has derivative ca·cb/(Ds + x)² with respect to x. -/
theorem deriv_log_speed_ratio_wrt_warming (x ca cb Ds : ℝ) (hx : 0 < x) (hca : 0 < ca) (hcb : 0 < cb) (hDs : 0 < Ds) :
    deriv (fun x ↦ ca * cb * x / (Ds * (Ds + x))) x = ca * cb / (Ds + x) ^ 2 := by
  have hder : HasDerivAt (fun x ↦ ca * cb * x / (Ds * (Ds + x))) _ x :=
    ((hasDerivAt_id' _).const_mul (ca * cb)).fun_div (((hasDerivAt_id' _).const_add Ds).const_mul Ds) (by positivity)
  rw [hder.deriv]
  field_simp
  ring

end OffsettingAPlatenSpeedUpBy
